import Mathlib

/-!
# Ion fluxes and dissipation in a salt solution carrying a current

A steady, isothermal layer of aqueous NaCl carries a current along x, with the water at rest. The ions are ideal solutes, and electroneutrality gives both the molar concentration cc, with gradient gr = d(cc)/dx. Their constant diffusion coefficients are da (Na⁺) and db (Cl⁻); rt is the gas constant times the temperature, fa the Faraday constant, cu the current density, and Efs the electric field.

The molar driving forces are fplus = fa·Efs − rt·gr/cc and fminus = −fa·Efs − rt·gr/cc. The molar fluxes are assumed to be nplus = da·cc·fplus/rt and nminus = db·cc·fminus/rt. The molar conductivity is lams = fa²(da + db)/rt, the salt diffusion coefficient is dss = 2·da·db/(da + db), and the transference numbers are t₊ = da/(da + db) and t₋ = db/(da + db).

The theorems take Efs = cu/(lams·cc) + (rt/fa)(t₊ − t₋)·gr/cc, an ohmic plus a diffusion field, and da, db, cc, rt, fa positive.
-/

open Real

namespace IonFluxesAndDissipationInA

/-- When the electric field is the sum of the ohmic field cu/(lams·cc) and the diffusion field, the charge flux fa·(nplus − nminus) of the ions equals the current density cu. -/
theorem ion_fluxes_carry_current_density (da db cc rt fa gr cu lams Efs fminus nminus fplus nplus : ℝ) (hda : 0 < da)
    (hdb : 0 < db) (hcc : 0 < cc) (hrt : 0 < rt) (hfa : 0 < fa)
    (elams : lams = fa ^ 2 * (da + db) / rt)
    (eEfs : Efs = cu / (lams * cc) + rt / fa * (da - db) / (da + db) * gr / cc)
    (efminus : fminus = (-fa) * Efs - rt * gr / cc)
    (enminus : nminus = db * cc * fminus / rt) (efplus : fplus = fa * Efs - rt * gr / cc)
    (enplus : nplus = da * cc * fplus / rt) :
    fa * (nplus - nminus) = cu := by
  subst enplus efplus enminus efminus eEfs elams
  field_simp
  ring

/-- The cation flux is the sum of a migration term t₊·cu/fa and a salt diffusion term −dss·gr. -/
theorem cation_flux_eq_migration_plus_salt_diffusion (da db cc rt fa gr cu dss lams Efs fplus nplus : ℝ) (hda : 0 < da) (hdb : 0 < db)
    (hcc : 0 < cc) (hrt : 0 < rt) (hfa : 0 < fa) (edss : dss = 2 * da * db / (da + db))
    (elams : lams = fa ^ 2 * (da + db) / rt)
    (eEfs : Efs = cu / (lams * cc) + rt / fa * (da - db) / (da + db) * gr / cc)
    (efplus : fplus = fa * Efs - rt * gr / cc) (enplus : nplus = da * cc * fplus / rt) :
    nplus = da / (da + db) * cu / fa - dss * gr := by
  subst enplus efplus eEfs elams edss
  field_simp
  ring

/-- The anion flux is the sum of a migration term −t₋·cu/fa and a salt diffusion term −dss·gr. -/
theorem anion_flux_eq_migration_plus_salt_diffusion (da db cc rt fa gr cu dss lams Efs fminus nminus : ℝ) (hda : 0 < da) (hdb : 0 < db)
    (hcc : 0 < cc) (hrt : 0 < rt) (hfa : 0 < fa) (edss : dss = 2 * da * db / (da + db))
    (elams : lams = fa ^ 2 * (da + db) / rt)
    (eEfs : Efs = cu / (lams * cc) + rt / fa * (da - db) / (da + db) * gr / cc)
    (efminus : fminus = (-fa) * Efs - rt * gr / cc)
    (enminus : nminus = db * cc * fminus / rt) :
    nminus = (-db) / (da + db) * cu / fa - dss * gr := by
  subst enminus efminus eEfs elams edss
  field_simp
  ring

/-- The sum of flux times driving force over both ions, which in this model is the temperature times the local entropy production, equals an ohmic part cu²/(lams·cc) plus a salt diffusion part 2·rt·dss·gr²/cc. -/
theorem dissipation_eq_ohmic_plus_salt_diffusion (da db cc rt fa gr cu dss lams Efs fminus fplus nminus nplus : ℝ) (hda : 0 < da)
    (hdb : 0 < db) (hcc : 0 < cc) (hrt : 0 < rt) (hfa : 0 < fa)
    (edss : dss = 2 * da * db / (da + db)) (elams : lams = fa ^ 2 * (da + db) / rt)
    (eEfs : Efs = cu / (lams * cc) + rt / fa * (da - db) / (da + db) * gr / cc)
    (efminus : fminus = (-fa) * Efs - rt * gr / cc)
    (efplus : fplus = fa * Efs - rt * gr / cc) (enminus : nminus = db * cc * fminus / rt)
    (enplus : nplus = da * cc * fplus / rt) :
    nplus * fplus + nminus * fminus = cu ^ 2 / (lams * cc) + 2 * rt * dss * gr ^ 2 / cc := by
  subst enplus enminus efplus efminus eEfs elams edss
  field_simp
  ring

end IonFluxesAndDissipationInA
